import Mathlib

/-!
# Strain relaxation rate of an annealed film in the Dodson–Tsao model

A film of thickness hq and misfit fq relaxes at constant temperature. Film and substrate are isotropic, with elastic constants c1 = C₁₁, c2 = C₁₂ and biaxial modulus mq; eq1 is the in-plane elastic strain. Noninteracting misfit dislocations, with Burgers vector length bq, energy elq per length and line length ρ per area, take up the plastic strain gg = bq·ρ/4. The available relaxation is aa = fq−2·elq/(mq·hq·bq).

Dislocations are assumed to glide at speed wq·(aa−gg). Each unit length of dislocation or source breeds new length bet·(aa−gg) per unit glide distance. The source strain gz is bq/4 times the sources' fixed equivalent line length per area. With rate constant kk = bet·wq, the relaxation rate is d(gg)/dt = R(gg) = kk·(aa−gg)²·(gg+gz), and R′ is its derivative with respect to gg. The reduced strain is uu = (gg+gz)/(aa+gz). All variables are taken positive.
-/

open Real

namespace StrainRelaxationRateOfAnAnnealed

/-- With the normal strain set to its free-surface value −2·c2·eq1/c1, the elastic energy density of the biaxially strained film equals (c1 + c2 − 2·c2²/c1)·eq1². -/
theorem elastic_energy_density_with_free_surface (c1 c2 eq1 : ℝ) (hc1 : 0 < c1) (hc2 : 0 < c2) (heq1 : 0 < eq1) :
    c1 * (2 * eq1 ^ 2 + ((-2) * c2 * eq1 / c1) ^ 2) / 2 + c2 * (eq1 ^ 2 + 2 * eq1 * ((-2) * c2 * eq1 / c1)) = (c1 + c2 - 2 * c2 ^ 2 / c1) * eq1 ^ 2 := by
  field_simp
  ring

/-- The biaxial modulus c1 + c2 − 2·c2²/c1 equals 2G(1 + ν)/(1 − ν), with shear modulus G = (c1 − c2)/2 and Poisson's ratio ν = c2/(c1 + c2). -/
theorem biaxial_modulus_from_shear_modulus_and_poisson_ratio (c1 c2 : ℝ) (hc1 : 0 < c1) (hc2 : 0 < c2) (hne : 1 - c2 / (c1 + c2) ≠ 0) :
    c1 + c2 - 2 * c2 ^ 2 / c1 = (c1 - c2) * (1 + c2 / (c1 + c2)) / (1 - c2 / (c1 + c2)) := by
  grind

/-- The derivative of the elastic plus dislocation energy per unit area with respect to the plastic strain gg is −2·mq·hq times the excess strain fq − 2·elq/(mq·hq·bq) − gg. -/
theorem energy_derivative_proportional_to_excess_strain (gg hq bq fq mq elq : ℝ) (hgg : 0 < gg) (hhq : 0 < hq) (hbq : 0 < bq) (hfq : 0 < fq)
    (hmq : 0 < mq) (helq : 0 < elq) :
    deriv (fun gg ↦ mq * hq * (fq - gg) ^ 2 + 4 * gg * elq / bq) gg = (-2) * mq * hq * (fq - 2 * elq / (mq * hq * bq) - gg) := by
  have hder : HasDerivAt (fun gg ↦ mq * hq * (fq - gg) ^ 2 + 4 * gg * elq / bq) _ gg :=
    ((((hasDerivAt_id' _).const_sub fq).fun_pow 2).const_mul (mq * hq)).fun_add ((((hasDerivAt_id' _).const_mul 4).mul_const elq).div_const bq)
  rw [hder.deriv]
  field_simp
  ring

/-- The product of the breeding factor, the glide speed and the line length per area of dislocations and sources, converted to strain by the factor bq/4, equals bet·wq·(aa − gg)²·(gg + gz). -/
theorem glide_and_breeding_give_relaxation_rate (aa gg gz bq bet wq : ℝ) (haa : 0 < aa) (hgg : 0 < gg) (hgz : 0 < gz) (hbq : 0 < bq)
    (hbet : 0 < bet) (hwq : 0 < wq) :
    bq / 4 * bet * (aa - gg) * wq * (aa - gg) * (4 * gg / bq + 4 * gz / bq) = bet * wq * (aa - gg) ^ 2 * (gg + gz) := by
  field_simp

/-- The derivative of the relaxation rate with respect to the plastic strain is R′(gg) = kk·(aa − gg)·(aa − 2·gz − 3·gg). -/
theorem strain_derivative_of_rate_factorizes (aa gg gz kk : ℝ) (haa : 0 < aa) (hgg : 0 < gg) (hgz : 0 < gz) (hkk : 0 < kk) :
    deriv (fun gg ↦ kk * (aa - gg) ^ 2 * (gg + gz)) gg = kk * (aa - gg) * (aa - 2 * gz - 3 * gg) := by
  have hder : HasDerivAt (fun gg ↦ kk * (aa - gg) ^ 2 * (gg + gz)) _ gg :=
    ((((hasDerivAt_id' _).const_sub aa).fun_pow 2).const_mul kk).fun_mul ((hasDerivAt_id' _).add_const gz)
  rw [hder.deriv]
  ring

/-- The derivative R′ vanishes at gg = (aa − 2·gz)/3. -/
theorem rate_has_stationary_point (aa gz kk : ℝ) (haa : 0 < aa) (hgz : 0 < gz) (hkk : 0 < kk) :
    deriv (fun gg ↦ kk * (aa - gg) ^ 2 * (gg + gz)) ((aa - 2 * gz) / 3) = 0 := by
  have hder : HasDerivAt (fun gg ↦ kk * (aa - gg) ^ 2 * (gg + gz)) _ ((aa - 2 * gz) / 3) :=
    ((((hasDerivAt_id' _).const_sub aa).fun_pow 2).const_mul kk).fun_mul ((hasDerivAt_id' _).add_const gz)
  rw [hder.deriv]
  ring

/-- At the stationary point gg = (aa − 2·gz)/3, the function R has the value 4·kk·(aa + gz)³/27. -/
theorem rate_at_stationary_point (aa gz kk : ℝ) (haa : 0 < aa) (hgz : 0 < gz) (hkk : 0 < kk) :
    kk * (aa - (aa - 2 * gz) / 3) ^ 2 * ((aa - 2 * gz) / 3 + gz) = 4 * kk * (aa + gz) ^ 3 / 27 := by
  ring

/-- At the plastic strain gg = (aa + gz)·uu − gz, the relaxation rate equals kk·(aa + gz)³·uu·(1 − uu)². -/
theorem rate_in_terms_of_reduced_strain (aa gz kk uu : ℝ) (haa : 0 < aa) (hgz : 0 < gz) (hkk : 0 < kk) (huu : 0 < uu) :
    kk * (aa - ((aa + gz) * uu - gz)) ^ 2 * ((aa + gz) * uu - gz + gz) = kk * (aa + gz) ^ 3 * uu * (1 - uu) ^ 2 := by
  ring

/-- The difference between 4/27 and the reduced rate uu·(1 − uu)² equals (uu − 1/3)²·(4/3 − uu). -/
theorem reduced_rate_gap_factorizes (uu : ℝ) (huu : 0 < uu) :
    4 / 27 - uu * (1 - uu) ^ 2 = (uu - 1 / 3) ^ 2 * (4 / 3 - uu) := by
  ring

/-- For the source strain gz = aa/2, the stationary value 4·kk·(aa + gz)³/27 of the rate equals kk·aa³/2. -/
theorem stationary_rate_at_threshold_source_strain (aa kk : ℝ) (haa : 0 < aa) (hkk : 0 < kk) :
    4 * kk * (aa + aa / 2) ^ 3 / 27 = kk * aa ^ 3 / 2 := by
  ring

/-- For the source strain gz = aa/2, the initial rate R(0) = kk·aa²·gz also equals kk·aa³/2. -/
theorem initial_rate_at_threshold_source_strain (aa kk : ℝ) (haa : 0 < aa) (hkk : 0 < kk) :
    kk * aa ^ 2 * (aa / 2) = kk * aa ^ 3 / 2 := by
  ring

/-- The product R′(0)·R(0), the initial acceleration of the plastic strain in a film that starts at gg = 0, equals kk²·aa³·gz·(aa − 2·gz). -/
theorem initial_acceleration_of_plastic_strain (aa gz kk : ℝ) (haa : 0 < aa) (hgz : 0 < gz) (hkk : 0 < kk) :
    deriv (fun gg ↦ kk * (aa - gg) ^ 2 * (gg + gz)) 0 * kk * (aa - 0) ^ 2 * (0 + gz) = kk ^ 2 * aa ^ 3 * gz * (aa - 2 * gz) := by
  have hder : HasDerivAt (fun gg ↦ kk * (aa - gg) ^ 2 * (gg + gz)) _ 0 :=
    ((((hasDerivAt_id' _).const_sub aa).fun_pow 2).const_mul kk).fun_mul ((hasDerivAt_id' _).add_const gz)
  rw [hder.deriv]
  ring

end StrainRelaxationRateOfAnAnnealed
